import Mathlib

/-!
# Haldane–Wu exclusion statistics: state counting and quasielectrons at filling 1/3

In exclusion statistics with parameter g, a cell of Gs one-particle states offers d = Gs−g(Ns−1) states to the Ns-th particle. The number of Ns-particle states is defined as (d+Ns−1)!/(Ns!(d−1)!). The Haldane–Wu occupation is 1/(w+g), where w, the number of available states per particle, solves w^g·(1+w)^(1−g) = exp(x). Here x is the energy minus the chemical potential, in units of the thermal energy.

For quasielectrons at filling 1/3, composite-fermion counting rules are assumed. Ne spin-polarised electrons on a sphere pierced by Nf flux quanta are represented by fermions that see Nf* = Nf−2(Ne−1) flux quanta. Their lowest level, with Nf*+1 orbitals, is full. The remaining Ns fermions, the quasielectrons, occupy the next level, which has L = Nf*+3 orbitals.

All variables in the theorems are positive real numbers, and log is the natural logarithm.
-/

open Real

namespace HaldaneWuExclusionStatisticsStateCounting

/-- With d = Gs − g(Ns − 1) available states, the argument d + Ns − 1 of the factorial in the numerator of the state count equals Gs + (Ns − 1)(1 − g). -/
theorem state_count_numerator_argument (g Gs Ns : ℝ) (hg : 0 < g) (hGs : 0 < Gs) (hNs : 0 < Ns) :
    Gs - g * (Ns - 1) + Ns - 1 = Gs + (Ns - 1) * (1 - g) := by
  ring

/-- With d = Gs − g(Ns − 1) available states, the argument d − 1 of the second factorial in the denominator of the state count equals Gs − g·Ns − (1 − g). -/
theorem state_count_denominator_argument (g Gs Ns : ℝ) (hg : 0 < g) (hGs : 0 < Gs) (hNs : 0 < Ns) :
    Gs - g * (Ns - 1) - 1 = Gs - g * Ns - (1 - g) := by
  ring

/-- For positive w and g, the derivative with respect to w of g·log w + (1 − g)·log(1 + w), the logarithm of the left side of the Haldane–Wu equation, is (w + g)/(w(1 + w)). -/
theorem deriv_log_haldane_wu_function (w g : ℝ) (hw : 0 < w) (hg : 0 < g) :
    deriv (fun w ↦ g * log w + (1 - g) * log (1 + w)) w = (w + g) / (w * (1 + w)) := by
  have hder : HasDerivAt (fun w ↦ g * log w + (1 - g) * log (1 + w)) _ w :=
    (((hasDerivAt_id' _).log (by positivity)).const_mul g).fun_add ((((hasDerivAt_id' _).const_add 1).log (by positivity)).const_mul (1 - g))
  rw [hder.deriv]
  field_simp
  ring

/-- The electron number Ne = (Nf + Ns)/3 + 1 satisfies Ne = Nf* + 1 + Ns: it equals the number of fermions in the full lowest level plus the number of quasielectrons. -/
theorem electron_number_satisfies_level_filling (Ns Nf : ℝ) (hNs : 0 < Ns) (hNf : 0 < Nf) :
    Nf - 2 * ((Nf + Ns) / 3 + 1 - 1) + 1 + Ns = (Nf + Ns) / 3 + 1 := by
  ring

/-- For Ne = (Nf + Ns)/3 + 1, the number L − Ns + 1 of states available to the Ns-th quasielectron equals (Nf + 7)/3 − (5/3)(Ns − 1). This is the exclusion form Gs − g(Ns − 1) with Gs = (Nf + 7)/3 and g = 5/3. -/
theorem quasielectron_available_states_exclusion_five_thirds (Ns Nf : ℝ) (hNs : 0 < Ns) (hNf : 0 < Nf) :
    Nf - 2 * ((Nf + Ns) / 3 + 1 - 1) + 3 - Ns + 1 = (Nf + 7) / 3 - 5 / 3 * (Ns - 1) := by
  ring

/-- For Ne = (Nf + Ns)/3 + 1, the quantity Ne − 2Ns + 3 equals (Nf + 7)/3 − (5/3)(Ns − 1), the number of states available to the Ns-th quasielectron. -/
theorem quasielectron_available_states_from_electron_number (Ns Nf : ℝ) (hNs : 0 < Ns) (hNf : 0 < Nf) :
    (Nf + Ns) / 3 + 1 - 2 * Ns + 3 = (Nf + 7) / 3 - 5 / 3 * (Ns - 1) := by
  ring

end HaldaneWuExclusionStatisticsStateCounting
